import Mathlib

/-!
# First-order destruction of SF₆ in a hot plug-flow chamber

Dilute SF₆ is destroyed by a first-order reaction in an ideal gas that moves in steady plug flow through a chamber. The absolute temperature t1, the pressure p1 and the total molar flow n1 are uniform along the chamber.

The rate constant is k1, and q1 is the volume flow at the chamber temperature. In the theorem on the remaining fraction, v1 is the volume the gas has already crossed; elsewhere v1 is the volume of the whole chamber.

As a function of temperature, the rate constant is a1·exp(−en1/(r1·t1)), with the pre-exponential factor a1 and the molar activation energy en1, both independent of temperature, and the gas constant r1. The residence time is p1·v1/(n1·r1·t1). The dimensionless variable x is en1/(r1·t1).
-/

open Real

namespace FirstOrderDestructionOfSfIn

/-- The remaining SF₆ fraction exp(−k1·v1/q1) has a derivative with respect to the crossed volume v1 equal to −k1/q1 times the fraction itself. -/
theorem remaining_fraction_satisfies_plug_flow_balance (k1 q1 v1 : ℝ) (hk1 : 0 < k1) (hq1 : 0 < q1) (hv1 : 0 < v1) :
    deriv (fun v1 ↦ exp ((-k1) * v1 / q1)) v1 = (-k1) / q1 * exp ((-k1) * v1 / q1) := by
  have hder : HasDerivAt (fun v1 ↦ exp ((-k1) * v1 / q1)) _ v1 :=
    (((hasDerivAt_id' _).const_mul (-k1)).div_const q1).exp
  rw [hder.deriv]
  ring

/-- At the temperature en1/(r1·x), the product of rate constant and residence time equals a1·p1·v1/(n1·en1) times x·exp(−x). -/
theorem rate_constant_times_residence_time_in_terms_of_x (x v1 a1 en1 r1 n1 p1 : ℝ) (hx : 0 < x) (hv1 : 0 < v1) (ha1 : 0 < a1) (hen1 : 0 < en1)
    (hr1 : 0 < r1) (hn1 : 0 < n1) (hp1 : 0 < p1) :
    a1 * exp ((-en1) / (r1 * (en1 / (r1 * x)))) * p1 * v1 / (n1 * r1 * (en1 / (r1 * x))) = a1 * p1 * v1 / (n1 * en1) * x * exp (-x) := by
  field_simp

/-- The logarithm of the product of rate constant and residence time has the derivative (en1/(r1·t1) − 1)/t1 with respect to the temperature t1, at fixed molar flow, pressure and chamber volume. -/
theorem temperature_derivative_of_log_rate_constant_times_residence_time (v1 a1 en1 r1 t1 n1 p1 : ℝ) (hv1 : 0 < v1) (ha1 : 0 < a1) (hen1 : 0 < en1) (hr1 : 0 < r1)
    (ht1 : 0 < t1) (hn1 : 0 < n1) (hp1 : 0 < p1) :
    deriv (fun t1 ↦ log (a1 * exp ((-en1) / (r1 * t1)) * p1 * v1 / (n1 * r1 * t1))) t1 = (en1 / (r1 * t1) - 1) / t1 := by
  have hder : HasDerivAt (fun t1 ↦ log (a1 * exp ((-en1) / (r1 * t1)) * p1 * v1 / (n1 * r1 * t1))) _ t1 :=
    ((((((hasDerivAt_const _ (-en1)).fun_div ((hasDerivAt_id' _).const_mul r1) (by positivity)).exp.const_mul a1).mul_const p1).mul_const v1).fun_div ((hasDerivAt_id' _).const_mul (n1 * r1)) (by positivity)).log (by positivity)
  rw [hder.deriv]
  field_simp
  ring

/-- The factor x·exp(−x) has the derivative (1 − x)·exp(−x) with respect to x. -/
theorem derivative_of_x_mul_exp_neg_x (x : ℝ) (hx : 0 < x) :
    deriv (fun x ↦ x * exp (-x)) x = (1 - x) * exp (-x) := by
  have hder : HasDerivAt (fun x ↦ x * exp (-x)) _ x :=
    (hasDerivAt_id' _).fun_mul (hasDerivAt_id' _).fun_neg.exp
  rw [hder.deriv]
  ring

end FirstOrderDestructionOfSfIn
